import Mathlib

/-!
# Areal strain and bare metal fraction in Al–Al bonding

Two identical aluminium pads covered by native alumina are pressed together. Each passes from height h₀ and face area A₀ to height h and face area A. The pads deform homogeneously, spread freely sideways and keep their volume. The oxide cracks without stretching, its fragments stay on the face without overlapping, and no new oxide grows.

In the theorems, x is the height reduction 1 − h/h₀, which physically lies between 0 and 1. Constant volume, Ah = A₀h₀, makes the areal strain e = A/A₀ − 1 equal to x/(1 − x). The oxide fragments keep the total area A₀, so the bare fraction of one face is (A − A₀)/A = e/(1 + e). The theorems are algebraic identities between these expressions, with e written out as x/(1 − x).
-/

open Real

namespace ArealStrainAndBareMetalFraction

/-- For a positive height reduction x ≠ 1, the areal strain at constant volume, x/(1 − x), minus the height reduction equals x²/(1 − x). -/
theorem areal_strain_minus_height_reduction (x : ℝ) (hx : 0 < x) (hne : 1 - x ≠ 0) :
    x / (1 - x) - x = x ^ 2 / (1 - x) := by
  field_simp
  ring

/-- For a positive height reduction x and nonzero denominators, the bare fraction e/(1 + e) of one face, with areal strain e = x/(1 − x), equals x. -/
theorem bare_fraction_eq_height_reduction (x : ℝ) (hx : 0 < x) (hne : 1 + x / (1 - x) ≠ 0) (hne1 : 1 - x ≠ 0) :
    x / (1 - x) / (1 + x / (1 - x)) = x := by
  field_simp
  ring

end ArealStrainAndBareMetalFraction
